import Mathlib

/-!
# Ray angles in the imaging cone of a reflective-mask projector

A projector images a reflective mask, and its chief ray is tilted from the mask normal. In direction-cosine space the imaging cone at the mask is an ellipse centred on the chief ray. The sine of the chief-ray angle is s, and the semi-axes of the ellipse are a in the plane of incidence and b perpendicular to it. The two rim rays in the plane of incidence have the sines s − a and s + a. These sines are written as k1² for the lower ray and k2² for the upper ray, so k1 and k2 are their positive square roots. A point on the rim is described by v, its pupil coordinate in the plane of incidence divided by the numerical aperture. The squared sine of the ray's angle from the mask normal is then b²(1 − v²) + (s + av)².
-/

open Real

namespace RayAnglesInTheImagingCone

/-- Half the sum of the two rim-ray sines (the chief-ray sine) minus half their difference (the semi-axis in the plane of incidence) equals the sine of the lower rim ray, k1². -/
theorem chief_ray_sine_sub_semiaxis_eq_lower_rim_sine (k1 k2 : ℝ) (hk1 : 0 < k1) (hk2 : 0 < k2) :
    (k1 ^ 2 + k2 ^ 2) / 2 - (k2 ^ 2 - k1 ^ 2) / 2 = k1 ^ 2 := by
  ring

/-- For b² ≠ a², the expression for the squared sine of the ray angle on the rim takes the value b² + s²b²/(b² − a²) at v = sa/(b² − a²). -/
theorem rim_sine_sq_at_vertex (s a b : ℝ) (hs : 0 < s) (ha : 0 < a) (hb : 0 < b) (hne : b ^ 2 - a ^ 2 ≠ 0) :
    b ^ 2 * (1 - (s * a / (b ^ 2 - a ^ 2)) ^ 2) + (s + a * (s * a / (b ^ 2 - a ^ 2))) ^ 2 = b ^ 2 + s ^ 2 * b ^ 2 / (b ^ 2 - a ^ 2) := by
  field_simp
  ring

end RayAnglesInTheImagingCone
